import Mathlib

/-!
# Pulsed latches in a scan chain: period bound and race limit

In a chain of pulsed latches, each latch is transparent during a clock pulse of width w and drives the next through a link. One pulse must move each bit by one latch.

The longest and shortest link delays are gl and lm. From the opening edge, Q settles after at most gq and first changes after at least hq. The longest D-to-Q delay of a transparent latch is gd. The setup time before the closing edge is hs, the hold time after it is hh, and sk is the largest clock offset between any two latches.

For a bit released by an opening edge and captured k links later, setup requires a clock period of at least gl + gd + (a − gd)/k, where a = gq + hs + sk − w. Here k is treated as a positive real number. Preventing a race requires w ≤ hq + lm − hh − sk.
-/

open Real

namespace PulsedLatchesInAScanChain

/-- The derivative of the setup bound on the clock period with respect to the number of links k is (gd − a)/k², for positive a. -/
theorem deriv_period_bound_wrt_link_count (gd gl a k : ℝ) (hgd : 0 < gd) (hgl : 0 < gl) (ha : 0 < a) (hk : 0 < k) :
    deriv (fun k ↦ gl + gd + (a - gd) / k) k = (gd - a) / k ^ 2 := by
  have hder : HasDerivAt (fun k ↦ gl + gd + (a - gd) / k) _ k :=
    ((hasDerivAt_const _ (a - gd)).fun_div (hasDerivAt_id' _) (by positivity)).const_add (gl + gd)
  rw [hder.deriv]
  ring

/-- With the pulse width at the race limit, the setup bound on the clock period for a single link equals the spread of the link delay plus the spread of the clock-to-Q delay, the setup time, the hold time and twice the skew. -/
theorem single_link_period_bound_at_race_limit (gq gl hq hs hh sk lm : ℝ) (hgq : 0 < gq) (hgl : 0 < gl) (hhq : 0 < hq) (hhs : 0 < hs)
    (hhh : 0 < hh) (hsk : 0 < sk) (hlm : 0 < lm) :
    gl + gq + hs + sk - (hq + lm - hh - sk) = gl - lm + (gq - hq) + hs + hh + 2 * sk := by
  ring

end PulsedLatchesInAScanChain
